import Mathlib

/-!
# Mean cycle time of a re-entrant production line

Lots in a factory follow one fixed route that returns to the same stations. They are started in a Poisson process at rate a. Each station has one tool, unlimited queue space and first-come-first-served order. Processing times are independent and exponential, with the same mean at every visit to a station. Nothing else takes time, no lot is scrapped, and the line is in steady state with every station's load below one.

For one station, s is the mean processing time per visit and v the number of visits each lot makes. The load is a·v·s, and the mean total time a lot spends there, waiting included, is v·s/(1 − a·v·s).

In the two-visit case, the line is a single station visited twice in succession, so the load is 2·a·s. There m is the mean number of lots that a newly started lot finds at the station.
-/

open Real

namespace MeanCycleTimeOfARe

/-- The derivative of a station's contribution v·s/(1 − a·v·s) to the mean cycle time with respect to the mean processing time s, at fixed a and v, is v/(1 − a·v·s)². -/
theorem deriv_station_time_wrt_mean_processing_time (a s v : ℝ) (ha : 0 < a) (hs : 0 < s) (hv : 0 < v) (hne : 1 - a * v * s ≠ 0)
    (hne1 : (1 - a * v * s) ^ 2 ≠ 0) :
    deriv (fun s ↦ v * s / (1 - a * v * s)) s = v / (1 - a * v * s) ^ 2 := by
  have hder : HasDerivAt (fun s ↦ v * s / (1 - a * v * s)) _ s :=
    ((hasDerivAt_id' _).const_mul v).fun_div (((hasDerivAt_id' _).const_mul (a * v)).const_sub 1) hne
  rw [hder.deriv]
  ring

/-- With m = 2·a·s/(1 − 2·a·s), the mean durations s·(m + 1) of the first visit and s·(m/2 + a·s·(m + 1) + 1) of the second add up to 2·s/(1 − 2·a·s). -/
theorem sum_of_two_visit_durations (a s m : ℝ) (ha : 0 < a) (hs : 0 < s) (hne : 1 - 2 * a * s ≠ 0)
    (em : m = 2 * a * s / (1 - 2 * a * s)) :
    s * (m + 1) + s * (m / 2 + a * s * (m + 1) + 1) = 2 * s / (1 - 2 * a * s) := by
  subst em
  grind

end MeanCycleTimeOfARe
